import Mathlib

/-!
# Forward drop of Schottky and p-i-n diodes on the same drift layer

A Schottky and a p-i-n diode have the same ideal non-punch-through drift layer −d<x<d (cathode at d), with permittivity epZ, critical field EZ, breakdown voltage VZ and unmodulated resistance times area rZ. qZ is the elementary charge, vtZ the thermal voltage, jZ the forward current density, muZ and mnZ both the electron mobility, mpZ the hole mobility. The Schottky barrier emits thermionically, with saturation current density j0Z≪jZ.

In the p-i-n layer, under high injection, electrons and holes drift and diffuse with equal density nZ and gradient dnZ=dn/dx. fieldZ is the electric field and DZ the ambipolar diffusion coefficient; etaZ and bZ both mean (mnZ−mpZ)/(mnZ+mpZ). With constant mobilities and lifetime τ, the diffusion length is L=√(DZ·τ); uu=x/L and aZ=d/L. With only holes crossing the anode end and only electrons the cathode end, the density is proportional to the profile g(uu) = cosh(uu)/sinh(aZ) − bZ·sinh(uu)/cosh(aZ).
-/

open Real

namespace ForwardDropOfSchottkyAndP

/-- For a layer of thickness W = 2·VZ/EZ and donor density N = epZ·EZ²/(2·qZ·VZ), the resistance times area W/(qZ·muZ·N) equals 4·VZ²/(epZ·muZ·EZ³). -/
theorem drift_resistance_from_breakdown_voltage (epZ EZ VZ muZ qZ : ℝ) (hepZ : 0 < epZ) (hEZ : 0 < EZ) (hVZ : 0 < VZ) (hmuZ : 0 < muZ)
    (hqZ : 0 < qZ) :
    2 * VZ / EZ / (qZ * muZ * (epZ * EZ ^ 2 / (2 * qZ * VZ))) = 4 * VZ ^ 2 / (epZ * muZ * EZ ^ 3) := by
  field_simp
  ring

/-- With the high-injection field jZ/(qZ·(mnZ+mpZ)·nZ) − etaZ·vtZ·dnZ/nZ and DZ = 2·mnZ·mpZ·vtZ/(mnZ+mpZ), the electron drift-diffusion current density equals (1+etaZ)·jZ/2 + qZ·DZ·dnZ. -/
theorem electron_current_in_ambipolar_form (qZ mnZ mpZ vtZ nZ jZ dnZ DZ etaZ fieldZ : ℝ) (hqZ : 0 < qZ) (hmnZ : 0 < mnZ)
    (hmpZ : 0 < mpZ) (hvtZ : 0 < vtZ) (hnZ : 0 < nZ) (hjZ : 0 < jZ)
    (eDZ : DZ = 2 * mnZ * mpZ * vtZ / (mnZ + mpZ)) (eetaZ : etaZ = (mnZ - mpZ) / (mnZ + mpZ))
    (efieldZ : fieldZ = jZ / (qZ * (mnZ + mpZ) * nZ) - etaZ * vtZ * dnZ / nZ) :
    qZ * mnZ * (nZ * fieldZ + vtZ * dnZ) = (1 + etaZ) * jZ / 2 + qZ * DZ * dnZ := by
  subst efieldZ eetaZ eDZ
  field_simp
  ring

/-- With the high-injection field jZ/(qZ·(mnZ+mpZ)·nZ) − etaZ·vtZ·dnZ/nZ and DZ = 2·mnZ·mpZ·vtZ/(mnZ+mpZ), the hole drift-diffusion current density equals (1−etaZ)·jZ/2 − qZ·DZ·dnZ. -/
theorem hole_current_in_ambipolar_form (qZ mnZ mpZ vtZ nZ jZ dnZ DZ etaZ fieldZ : ℝ) (hqZ : 0 < qZ) (hmnZ : 0 < mnZ)
    (hmpZ : 0 < mpZ) (hvtZ : 0 < vtZ) (hnZ : 0 < nZ) (hjZ : 0 < jZ)
    (eDZ : DZ = 2 * mnZ * mpZ * vtZ / (mnZ + mpZ)) (eetaZ : etaZ = (mnZ - mpZ) / (mnZ + mpZ))
    (efieldZ : fieldZ = jZ / (qZ * (mnZ + mpZ) * nZ) - etaZ * vtZ * dnZ / nZ) :
    qZ * mpZ * (nZ * fieldZ - vtZ * dnZ) = (1 - etaZ) * jZ / 2 - qZ * DZ * dnZ := by
  subst efieldZ eetaZ eDZ
  field_simp
  ring

/-- At the cathode end, uu = aZ, the derivative of the carrier profile g with respect to uu is 1 − bZ. -/
theorem carrier_profile_slope_at_cathode (aZ bZ : ℝ) (haZ : 0 < aZ) (hbZ : 0 < bZ) :
    deriv (fun uu ↦ cosh uu / sinh aZ - bZ * sinh uu / cosh aZ) aZ = 1 - bZ := by
  have hder : HasDerivAt (fun uu ↦ cosh uu / sinh aZ - bZ * sinh uu / cosh aZ) _ aZ :=
    ((hasDerivAt_id' _).cosh.div_const (sinh aZ)).fun_sub (((hasDerivAt_id' _).sinh.const_mul bZ).div_const (cosh aZ))
  rw [hder.deriv]
  field_simp

/-- At the cathode end, the carrier profile has the value g(aZ) = (1 − bZ·tanh²(aZ))/tanh(aZ). -/
theorem carrier_profile_value_at_cathode (aZ bZ : ℝ) (haZ : 0 < aZ) (hbZ : 0 < bZ) :
    cosh aZ / sinh aZ - bZ * sinh aZ / cosh aZ = (1 - bZ * (tanh aZ) ^ 2) / tanh aZ := by
  rw [Real.tanh_eq_sinh_div_cosh]
  field_simp

/-- The ambipolar diffusion coefficient DZ = 2·mnZ·mpZ·vtZ/(mnZ+mpZ), divided by the mean mobility (mnZ+mpZ)/2, equals (1 − etaZ²)·vtZ. -/
theorem ambipolar_diffusion_over_mean_mobility (mnZ mpZ vtZ DZ etaZ : ℝ) (hmnZ : 0 < mnZ) (hmpZ : 0 < mpZ) (hvtZ : 0 < vtZ)
    (eDZ : DZ = 2 * mnZ * mpZ * vtZ / (mnZ + mpZ)) (eetaZ : etaZ = (mnZ - mpZ) / (mnZ + mpZ)) :
    2 * DZ / (mnZ + mpZ) = (1 - etaZ ^ 2) * vtZ := by
  subst eetaZ eDZ
  field_simp
  ring

/-- The tangent at jZ to the Schottky characteristic V = vtZ·ln(jZ/j0Z) + rZ·jZ meets the voltage axis one thermal voltage vtZ below the barrier voltage vtZ·ln(jZ/j0Z). -/
theorem schottky_tangent_intercept_is_barrier_voltage_minus_thermal_voltage (vtZ jZ j0Z rZ : ℝ) (hvtZ : 0 < vtZ) (hjZ : 0 < jZ) (hj0Z : 0 < j0Z) (hrZ : 0 < rZ) :
    vtZ * log (jZ / j0Z) + rZ * jZ - jZ * deriv (fun jZ ↦ vtZ * log (jZ / j0Z) + rZ * jZ) jZ = vtZ * log (jZ / j0Z) - vtZ := by
  have hder : HasDerivAt (fun jZ ↦ vtZ * log (jZ / j0Z) + rZ * jZ) _ jZ :=
    ((((hasDerivAt_id' _).div_const j0Z).log (by positivity)).const_mul vtZ).fun_add ((hasDerivAt_id' _).const_mul rZ)
  rw [hder.deriv]
  field_simp
  ring

end ForwardDropOfSchottkyAndP
